import Mathlib

/-!
# Current and front resistance of a planar ohmic contact

A planar metal contact of length b along the current and width w lies on a semiconductor layer. The metal is an equipotential at zero potential, the layer obeys Ohm's law with constant sheet resistance rs, and the interface has constant specific contact resistivity rc. The current i0 arrives through the layer at the front edge, x = 0, and no current continues in the layer past the far end, x = b. The transfer length is ell = √(rc/rs), and z = √(rs·rc), so that rc = z·ell and rs = z/ell. Under the contact, the sheet current is i0·sinh((b − x)/ell)/sinh(b/ell), and the sheet potential is i0·√(rs·rc)/w · cosh((b − x)/ell)/sinh(b/ell).
-/

open Real

namespace CurrentAndFrontResistanceOfA

/-- At the front edge of the contact, the hyperbolic-sine expression for the sheet current equals the arriving current i0. -/
theorem sheet_current_at_front_edge (b ell i0 : ℝ) (hb : 0 < b) (hell : 0 < ell) (hi0 : 0 < i0) :
    i0 * sinh ((b - 0) / ell) / sinh (b / ell) = i0 := by
  field_simp
  ring

/-- At the far end of the contact, the hyperbolic-sine expression for the sheet current is zero. -/
theorem sheet_current_at_far_end_eq_zero (b ell i0 : ℝ) (hb : 0 < b) (hell : 0 < ell) (hi0 : 0 < i0) :
    i0 * sinh ((b - b) / ell) / sinh (b / ell) = 0 := by
  norm_num

/-- The expression for the sheet potential, taken at the front edge and divided by the arriving current i0, equals the contact resistance √(rs·rc)/(w·tanh(b/ell)). -/
theorem front_potential_div_current_eq_contact_resistance (b w z ell i0 rc rs : ℝ) (hb : 0 < b) (hw : 0 < w) (hz : 0 < z) (hell : 0 < ell)
    (hi0 : 0 < i0) (erc : rc = z * ell) (ers : rs = z / ell) :
    i0 * √(z / ell * (z * ell)) / w * cosh ((b - 0) / ell) / sinh (b / ell) / i0 = √(rs * rc) / (w * tanh (b / ell)) := by
  subst ers erc
  simp only [Real.sinh_eq, Real.cosh_eq, Real.tanh_eq_sinh_div_cosh]
  field_simp
  ring

end CurrentAndFrontResistanceOfA
